import Mathlib

/-!
# Interference of a weak and a strong transition in a resonance Raman profile

Raman amplitudes of a weak and a strong electronic transition add before squaring. Assume one harmonic mode, parallel coordinate-independent transition dipoles, small displacements, a vibrational quantum much smaller than the weak state's width, and a distant strong state of zero width.

The strong amplitude is then a real constant Aa. The weak amplitude is Bb/(δ−i·Gg)², where δ is the detuning from the weak band's centre and Gg is its homogeneous half width. Aa and Bb are each proportional to their state's squared transition dipole times its signed displacement.

The intensity I = |Aa+Bb/(δ−i·Gg)²|² equals (Aa−Bb/Gg²)² at band centre. With b = Bb/(Aa·Gg²) and x = δ/Gg, the intensity relative to the background Aa² is R = 1+2b/(1+x²)+b(b−4)/(1+x²)². The symbol p means −b, which is positive when the two states are displaced in opposite directions.
-/

open Real

namespace InterferenceOfAWeakAndA

/-- For opposite displacements, p = −b > 0, the relative intensity R at the reduced detuning x = √(3 + p) equals 4/(4 + p). -/
theorem relative_intensity_at_side_detuning_for_opposite_displacements (p : ℝ) (hp : 0 < p) :
    1 - 2 * p / (1 + (√(3 + p)) ^ 2) + p * (p + 4) / (1 + (√(3 + p)) ^ 2) ^ 2 = 4 / (4 + p) := by
  field_simp
  rw [Real.sq_sqrt (by positivity)]
  ring

/-- For positive Aa, Bb and Gg and nonzero band-centre intensity I(0) = (Aa − Bb/Gg²)², the logarithmic slope (Bb/I(0))·∂I(0)/∂Bb at fixed Aa and Gg equals −2b/(1 − b), where b = Bb/(Aa·Gg²) ≠ 1. -/
theorem log_slope_of_centre_intensity_in_weak_amplitude_coefficient (Aa Bb Gg : ℝ) (hAa : 0 < Aa) (hBb : 0 < Bb) (hGg : 0 < Gg)
    (hne : (Aa - Bb / Gg ^ 2) ^ 2 ≠ 0) (hne1 : 1 - Bb / (Aa * Gg ^ 2) ≠ 0) :
    Bb * deriv (fun Bb ↦ (Aa - Bb / Gg ^ 2) ^ 2) Bb / (Aa - Bb / Gg ^ 2) ^ 2 = (-2) * (Bb / (Aa * Gg ^ 2)) / (1 - Bb / (Aa * Gg ^ 2)) := by
  have hder : HasDerivAt (fun Bb ↦ (Aa - Bb / Gg ^ 2) ^ 2) _ Bb :=
    (((hasDerivAt_id' _).div_const (Gg ^ 2)).const_sub Aa).fun_pow 2
  rw [hder.deriv]
  grind

end InterferenceOfAWeakAndA
